import Mathlib

/-!
# Algebraic steps in bounding the point-source error of first-order fast marching

A front leaves the origin at constant speed. First-order fast marching computes its arrival time τ on a square grid. In grid units, τ at an interior first-quadrant node (i, j) is the minimum of p·τ(i−1, j) + q·τ(i, j−1) + L over weights p, q ≥ 0 with p+q = 1, where L = √(p²+q²) is the step length. The theorems are algebraic steps in bounding τ from above and below.

In the first theorem (upper bound), x and y are the indices i and j, and the weights are chosen as p = x/(x+y) and q = y/(x+y). In the others (lower bound), v is the weight difference p−q, and dd is the index difference i−j. In the last theorem, x is instead the index sum i+j. All variables are treated as real numbers.
-/

open Real

namespace AlgebraicStepsInBoundingThePoint

/-- For x, y > 0, the mean of the squared distances from the origin to the neighbours (x−1, y) and (x, y−1), with weights p = x/(x+y) and q = y/(x+y), equals (x+y−1)²L² + 2pq, where L² = (x²+y²)/(x+y)². -/
theorem weighted_mean_of_neighbour_squared_distances (x y : ℝ) (hx : 0 < x) (hy : 0 < y) :
    x / (x + y) * ((x - 1) ^ 2 + y ^ 2) + y / (x + y) * (x ^ 2 + (y - 1) ^ 2) = (x + y - 1) ^ 2 * (x ^ 2 + y ^ 2) / (x + y) ^ 2 + 2 * x * y / (x + y) ^ 2 := by
  field_simp
  ring

/-- For weights p = (1+v)/2 and q = (1−v)/2 with v > 0, the squared step length p² + q² equals (1+v²)/2. -/
theorem squared_step_length_from_weight_difference (v : ℝ) (hv : 0 < v) :
    ((1 + v) / 2) ^ 2 + ((1 - v) / 2) ^ 2 = (1 + v ^ 2) / 2 := by
  ring

/-- For v > 0, the index differences dd−1 and dd+1 of the left and lower neighbours, weighted by (1+v)/2 and (1−v)/2, have the mean square dd² − 2·dd·v + 1. -/
theorem weighted_mean_square_of_neighbour_index_differences (v dd : ℝ) (hv : 0 < v) :
    (1 + v) / 2 * (dd - 1) ^ 2 + (1 - v) / 2 * (dd + 1) ^ 2 = dd ^ 2 - 2 * dd * v + 1 := by
  ring

/-- For index sum x > 0 and weight difference v > 0, the expression (dd² − 2·dd·v)/x + 2v² equals the sum of dd²/(x+1), the square term 2(v − dd/(2x))², and the remainder (x−1)·dd²/(2x²(x+1)). -/
theorem completing_the_square_in_weight_difference (x v dd : ℝ) (hx : 0 < x) (hv : 0 < v) :
    (dd ^ 2 - 2 * dd * v) / x + 2 * v ^ 2 = dd ^ 2 / (x + 1) + 2 * (v - dd / (2 * x)) ^ 2 + (x - 1) * dd ^ 2 / (2 * x ^ 2 * (x + 1)) := by
  field_simp
  ring

end AlgebraicStepsInBoundingThePoint
